import Mathlib

/-!
# Silicon nitride under a metal film: Gibbs energy of silicide formation and nitrogen release

A metal M on silicon nitride can react: Si₃N₄ + 3z M = 3 M_zSi + 2 N₂. The solids are pure, separate phases; nitrogen is ideal. Rs is the gas constant, Ts the fixed temperature, ps the nitrogen pressure, p0s the standard pressure. Initially there are a, b and nu0 moles of nitride, metal and gas; xi moles of nitride then react. gn, gm, gs and gsi are the pressure-independent molar Gibbs energies of nitride, metal, silicide and silicon; gg is that of nitrogen at p0s. The standard reaction Gibbs energy is ΔG⁰ = 3·gs + 2·gg − gn − 3·z·gm.

For a sealed, initially evacuated vessel of gas volume V, x = p*·V/(k_B·Ts), with Boltzmann's constant k_B and threshold pressure p* = p0s·exp(−ΔG⁰/(2·Rs·Ts)). With unlimited solids, the statistical weights there, relative to the unreacted state, sum to cosh x.
-/

open Real

namespace SiliconNitrideUnderAMetalFilm

/-- At fixed temperature and pressure, with gg + Rs·Ts·ln(ps/p0s) as the chemical potential of nitrogen, the derivative of the total Gibbs energy of nitride, metal, silicide and gas with respect to xi is ΔG⁰ + 2·Rs·Ts·ln(ps/p0s), which does not depend on xi. -/
theorem gibbs_energy_slope_in_extent_of_reaction (Rs Ts ps p0s xi a b nu0 z gn gm gs gg : ℝ) (hRs : 0 < Rs) (hTs : 0 < Ts) (hps : 0 < ps)
    (hp0s : 0 < p0s) (hxi : 0 < xi) (ha : 0 < a) (hb : 0 < b) (hnu0 : 0 < nu0) (hz : 0 < z) :
    deriv (fun xi ↦ (a - xi) * gn + (b - 3 * z * xi) * gm + 3 * xi * gs + (nu0 + 2 * xi) * (gg + Rs * Ts * log (ps / p0s))) xi = 3 * gs + 2 * gg - gn - 3 * z * gm + 2 * Rs * Ts * log (ps / p0s) := by
  have hder : HasDerivAt (fun xi ↦ (a - xi) * gn + (b - 3 * z * xi) * gm + 3 * xi * gs + (nu0 + 2 * xi) * (gg + Rs * Ts * log (ps / p0s))) _ xi :=
    (((((hasDerivAt_id' _).const_sub a).mul_const gn).fun_add ((((hasDerivAt_id' _).const_mul (3 * z)).const_sub b).mul_const gm)).fun_add (((hasDerivAt_id' _).const_mul 3).mul_const gs)).fun_add ((((hasDerivAt_id' _).const_mul 2).const_add nu0).mul_const (gg + Rs * Ts * log (ps / p0s)))
  rw [hder.deriv]
  ring

/-- Three times the Gibbs energy of formation of the silicide, gs − z·gm − gsi, minus that of the nitride, gn − 3·gsi − 2·gg, equals the standard reaction Gibbs energy ΔG⁰. The silicon terms cancel. -/
theorem standard_reaction_gibbs_energy_from_formation_energies (z gn gm gs gg gsi : ℝ) (hz : 0 < z) :
    3 * (gs - z * gm - gsi) - (gn - 3 * gsi - 2 * gg) = 3 * gs + 2 * gg - gn - 3 * z * gm := by
  ring

/-- For x > 0, the expression x·d(ln cosh x)/dx for the mean number of nitrogen molecules released into the sealed vessel equals x·tanh x. -/
theorem sealed_vessel_mul_deriv_log_cosh_eq_mul_tanh (x : ℝ) (hx : 0 < x) :
    x * deriv (fun x ↦ log (cosh x)) x = x * tanh x := by
  have hder : HasDerivAt (fun x ↦ log (cosh x)) _ x :=
    (hasDerivAt_id' _).cosh.log (by positivity)
  rw [hder.deriv]
  rw [Real.tanh_eq_sinh_div_cosh]
  field_simp

end SiliconNitrideUnderAMetalFilm
